import Mathlib

/-!
# Radial flow and azimuthal lag in a liquid film on a spinning wafer

A Newtonian liquid is dispensed onto the centre of a spinning wafer and flows outward as a thin, steady, axisymmetric film. Air drag, evaporation and pressure gradients from gravity and surface tension are neglected. At leading order the liquid turns with the wafer, and viscous force balances centrifugal force in the radial direction.

Here d is the film thickness at distance r from the rotation axis, w the angular speed of the wafer, k the kinematic viscosity of the liquid, and z the height above the wafer surface. In the frame of the wafer, the radial velocity is u(z) = w²r/k · (d z − z²/2). The azimuthal velocity, driven by the Coriolis force on this outward flow, is v(z) = 2w³r/k² · (d z³/6 − z⁴/24 − d³z/3); negative values mean that the liquid lags behind the wafer.
-/

open Real

namespace RadialFlowAndAzimuthalLagIn

/-- The radial velocity u vanishes at the wafer surface, z = 0. -/
theorem radial_velocity_zero_at_wafer (d r w k : ℝ) (hd : 0 < d) (hr : 0 < r) (hw : 0 < w) (hk : 0 < k) :
    w ^ 2 * r / k * (d * 0 - 0 ^ 2 / 2) = 0 := by
  ring

/-- The derivative of the radial velocity u with respect to the height z is zero at the free surface, z = d. -/
theorem radial_velocity_gradient_zero_at_free_surface (d r w k : ℝ) (hd : 0 < d) (hr : 0 < r) (hw : 0 < w) (hk : 0 < k) :
    deriv (fun z ↦ w ^ 2 * r / k * (d * z - z ^ 2 / 2)) d = 0 := by
  have hder : HasDerivAt (fun z ↦ w ^ 2 * r / k * (d * z - z ^ 2 / 2)) _ d :=
    (((hasDerivAt_id' _).const_mul d).fun_sub (((hasDerivAt_id' _).fun_pow 2).div_const 2)).const_mul (w ^ 2 * r / k)
  rw [hder.deriv]
  ring

/-- The azimuthal velocity v relative to the wafer vanishes at the wafer surface, z = 0. -/
theorem azimuthal_velocity_zero_at_wafer (d r w k : ℝ) (hd : 0 < d) (hr : 0 < r) (hw : 0 < w) (hk : 0 < k) :
    2 * w ^ 3 * r / k ^ 2 * (d * 0 ^ 3 / 6 - 0 ^ 4 / 24 - d ^ 3 * 0 / 3) = 0 := by
  ring

/-- At the free surface, the magnitude of the radial Coriolis force, −2wv(d) per unit mass, divided by the centrifugal force w²r per unit mass, equals 5/6 · (wd²/k)². -/
theorem coriolis_to_centrifugal_ratio_at_free_surface (d r w k : ℝ) (hd : 0 < d) (hr : 0 < r) (hw : 0 < w) (hk : 0 < k) :
    (-2) * w * (2 * w ^ 3 * r / k ^ 2 * (d * d ^ 3 / 6 - d ^ 4 / 24 - d ^ 3 * d / 3)) / (w ^ 2 * r) = 5 / 6 * (w * d ^ 2 / k) ^ 2 := by
  field_simp
  ring

end RadialFlowAndAzimuthalLagIn
